import Mathlib

/-!
# Zeros of a rank-two Clebsch–Gordan coefficient and the tensor light shift

The Clebsch–Gordan coefficient ⟨j m 2 0|j m⟩, j ≥ 1, and the first-order tensor light shift are proportional to 3m²−j(j+1). Here j is the angular momentum in units of ħ, mq its projection m, and Kj = j(j+1). Sum2 and Sum4 are the closed forms, taken as hypotheses, of Σm² and Σm⁴ over m = −j,…,j. With x = 2j+1 and y = 2|m|, the coefficient's zeros obey the Pell equation x²−3y² = 1.

For an atomic level with F = 3 in linearly polarized light, the tensor shift operator is κV, where V = 3(e·F)²−12 and κ is proportional to intensity. The unit polarization vector e makes the angle tt with the magnetic field. For κV small against the Zeeman splitting ν_Z, the second-order shift of m = 2 is κ²/ν_Z times Σ|V(m′,2)|²/(2−m′) over m′ = 3, 1, 0. All variables are real.
-/

open Real

namespace ZerosOfARankTwoClebsch

/-- Raising j by one increases the closed form of Σm² by 2(j+1)², the contribution of the two new projections m = ±(j+1). -/
theorem sum_m_squared_closed_form_step (j Kj Sum2 : ℝ) (hj : 0 < j) (eKj : Kj = j * (j + 1))
    (eSum2 : Sum2 = (2 * j + 1) * Kj / 3) :
    (2 * (j + 1) + 1) * ((j + 1) * (j + 1 + 1)) / 3 - Sum2 = 2 * (j + 1) ^ 2 := by
  subst eSum2 eKj
  ring

/-- Raising j by one increases the closed form of Σm⁴ by 2(j+1)⁴, the contribution of the two new projections m = ±(j+1). -/
theorem sum_m_fourth_closed_form_step (j Kj Sum4 : ℝ) (hj : 0 < j) (eKj : Kj = j * (j + 1))
    (eSum4 : Sum4 = (2 * j + 1) * Kj * (3 * j ^ 2 + 3 * j - 1) / 15) :
    (2 * (j + 1) + 1) * ((j + 1) * (j + 1 + 1)) * (3 * (j + 1) ^ 2 + 3 * (j + 1) - 1) / 15 - Sum4 = 2 * (j + 1) ^ 4 := by
  subst eSum4 eKj
  ring

/-- Given the closed forms of the power sums, 9·Sum4 − 6·Kj·Sum2 + (2j+1)Kj², the expansion of Σ(3m² − Kj)², equals (2j+1)Kj[3(3j²+3j−1)/5 − Kj]. -/
theorem normalization_sum_from_power_sums (j Kj Sum2 Sum4 : ℝ) (hj : 0 < j) (eKj : Kj = j * (j + 1))
    (eSum2 : Sum2 = (2 * j + 1) * Kj / 3)
    (eSum4 : Sum4 = (2 * j + 1) * Kj * (3 * j ^ 2 + 3 * j - 1) / 15) :
    9 * Sum4 - 6 * Kj * Sum2 + (2 * j + 1) * Kj ^ 2 = (2 * j + 1) * Kj * (3 * (3 * j ^ 2 + 3 * j - 1) / 5 - Kj) := by
  subst eSum4 eSum2 eKj
  ring

/-- The expression (2j+1)Kj[3(3j²+3j−1)/5 − Kj] for Σ(3m² − Kj)² factors as (2j+1)Kj(2j−1)(2j+3)/5. -/
theorem normalization_sum_factorization (j Kj : ℝ) (hj : 0 < j) (eKj : Kj = j * (j + 1)) :
    (2 * j + 1) * Kj * (3 * (3 * j ^ 2 + 3 * j - 1) / 5 - Kj) = (2 * j + 1) * Kj * (2 * j - 1) * (2 * j + 3) / 5 := by
  subst eKj
  ring

/-- The quantity (2j+1)² − 3(2m)² − 1 equals 4(j(j+1) − 3m²). The zero condition 3m² = j(j+1) is thus the Pell equation in 2j+1 and 2m. -/
theorem zero_condition_in_pell_form (j mq Kj : ℝ) (hj : 0 < j) (eKj : Kj = j * (j + 1)) :
    (2 * j + 1) ^ 2 - 3 * (2 * mq) ^ 2 - 1 = 4 * (Kj - 3 * mq ^ 2) := by
  subst eKj
  ring

/-- For positive x and y, the map (x, y) ↦ (2x+3y, x+2y) leaves x² − 3y² unchanged. -/
theorem pell_map_preserves_quadratic_form (x y : ℝ) (hx : 0 < x) (hy : 0 < y) :
    (2 * x + 3 * y) ^ 2 - 3 * (x + 2 * y) ^ 2 = x ^ 2 - 3 * y ^ 2 := by
  ring

/-- For F = 3, m = 2, take the matrix elements of V to m′ = 3, 1, 0 as (15/2)√6 sin(tt) cos(tt), (9/2)√10 sin(tt) cos(tt) and (3/2)√30 sin²(tt). Their squares, divided by −1, 1 and 2 respectively, add up to (135/4) sin²(tt) (sin²(tt) − 4cos²(tt)). -/
theorem second_order_sum_for_tilted_polarization (tt : ℝ) (htt : 0 < tt) :
    (-(15 / 2 * √6 * sin tt * cos tt) ^ 2) + (9 / 2 * √10 * sin tt * cos tt) ^ 2 + (3 / 2 * √30 * (sin tt) ^ 2) ^ 2 / 2 = 135 / 4 * (sin tt) ^ 2 * ((sin tt) ^ 2 - 4 * (cos tt) ^ 2) := by
  grind

end ZerosOfARankTwoClebsch
